import Mathlib

/-!
# Response of the plasma potential to a positively biased target

A plasma touches a target of area at', held at positive voltage V, and grounded metal of area aw. Electrons (mass m) are Maxwellian and Boltzmann distributed; th is their temperature as a voltage, k_B·T_e/e. A magnetic field reduces the target's electron current by the factor et. Ions (mass mi) are cold, singly charged, unmagnetised and collisionless, and enter the sheaths at the Bohm speed. Both surfaces lie below the plasma potential, emit no electrons and have equal work functions.

With S = √(mi/(2π·m)), zero net current gives the plasma potential
V_p = th·(1/2 + ln[S·(et·at'·exp(V/th) + aw)/(at' + aw)]).
When electrons leave essentially through the target (et·at'·exp(V/th) ≫ aw), this becomes V_p = V + D, with
D = th·(1/2 + ln[S·et·at'/(at' + aw)]).
The theorems take these expressions as given and differentiate them, holding the other quantities fixed. All variables are positive.
-/

open Real

namespace ResponseOfThePlasmaPotentialTo

/-- For the offset D of the plasma potential above the target voltage, the response to a relative change of the electron collection factor equals the electron temperature as a voltage: et·∂D/∂et = th. -/
theorem potential_offset_response_to_collection_factor (m mi th et at' aw : ℝ) (hm : 0 < m) (hmi : 0 < mi) (hth : 0 < th) (het : 0 < et)
    (hat' : 0 < at') (haw : 0 < aw) :
    et * deriv (fun et ↦ th * (1 / 2 + log (et * at' / (at' + aw) * √(mi / (2 * π * m))))) et = th := by
  have hder : HasDerivAt (fun et ↦ th * (1 / 2 + log (et * at' / (at' + aw) * √(mi / (2 * π * m))))) _ et :=
    ((((((hasDerivAt_id' _).mul_const at').div_const (at' + aw)).mul_const (√(mi / (2 * π * m)))).log (by positivity)).const_add (1 / 2)).const_mul th
  rw [hder.deriv]
  field_simp

/-- The response of the offset D to a relative change of the grounded area is −th times the grounded share of the total area: aw·∂D/∂aw = −th·aw/(at' + aw). -/
theorem potential_offset_response_to_grounded_area (m mi th et at' aw : ℝ) (hm : 0 < m) (hmi : 0 < mi) (hth : 0 < th) (het : 0 < et)
    (hat' : 0 < at') (haw : 0 < aw) :
    aw * deriv (fun aw ↦ th * (1 / 2 + log (et * at' / (at' + aw) * √(mi / (2 * π * m))))) aw = (-th) * aw / (at' + aw) := by
  have hder : HasDerivAt (fun aw ↦ th * (1 / 2 + log (et * at' / (at' + aw) * √(mi / (2 * π * m))))) _ aw :=
    (((((hasDerivAt_const _ (et * at')).fun_div ((hasDerivAt_id' _).const_add at') (by positivity)).mul_const (√(mi / (2 * π * m)))).log (by positivity)).const_add (1 / 2)).const_mul th
  rw [hder.deriv]
  field_simp
  ring

/-- The derivative of the full plasma potential V_p with respect to the target voltage V is et·at'·exp(V/th)/(et·at'·exp(V/th) + aw), the share of the electron current that leaves through the target. -/
theorem plasma_potential_slope_eq_target_electron_share (m mi th et at' aw V : ℝ) (hm : 0 < m) (hmi : 0 < mi) (hth : 0 < th) (het : 0 < et)
    (hat' : 0 < at') (haw : 0 < aw) (hV : 0 < V) :
    deriv (fun V ↦ th * (1 / 2 + log (√(mi / (2 * π * m)) * (et * at' * exp (V / th) + aw) / (at' + aw)))) V = et * at' * exp (V / th) / (et * at' * exp (V / th) + aw) := by
  have hder : HasDerivAt (fun V ↦ th * (1 / 2 + log (√(mi / (2 * π * m)) * (et * at' * exp (V / th) + aw) / (at' + aw)))) _ V :=
    ((((((((hasDerivAt_id' _).div_const th).exp.const_mul (et * at')).add_const aw).const_mul (√(mi / (2 * π * m)))).div_const (at' + aw)).log (by positivity)).const_add (1 / 2)).const_mul th
  rw [hder.deriv]
  field_simp

end ResponseOfThePlasmaPotentialTo
